import Mathlib

/-!
# One-parameter double hybrid: second-order correlation and comparison with the two-parameter form

A determinant with second-order corrections carries the electron repulsion scaled by lam = λ; a density functional carries the rest. A double excitation ij → ab with real coefficient c contributes gd·c² + 2·lam·w·c at second order, where gd = εa + εb − εi − εj is the orbital energy gap and w = ⟨ab||ij⟩, taken real and positive.

A two-parameter double hybrid weights Hartree–Fock exchange by bx, density-functional exchange by 1 − bx, second-order Møller–Plesset (MP2) correlation by bc and density-functional correlation by 1 − bc. Neglecting density scaling, the one-parameter form has bx = λ and bc replaced by bx². These four energies are taken negative and identical in both forms; xhf, xdf, cmp and cdf, respectively, are their magnitudes. The symbols one and two are minus the exchange-correlation energies of the one- and two-parameter forms.
-/

open Real

namespace OneParameterDoubleHybridSecondOrder

/-- For positive lam, gd and w, the contribution gd·c² + 2·lam·w·c of a double excitation, evaluated at c = −lam·w/gd, equals −lam²·w²/gd. -/
theorem double_excitation_second_order_energy (lam gd w : ℝ) (hlam : 0 < lam) (hgd : 0 < gd) (hw : 0 < w) :
    gd * ((-lam) * w / gd) ^ 2 + 2 * lam * w * ((-lam) * w / gd) = (-lam ^ 2) * w ^ 2 / gd := by
  field_simp
  ring

/-- For positive weights bx and bc and the same positive magnitudes xhf, xdf, cmp and cdf in both double hybrids, the difference two − one equals (bc − bx²)(cmp − cdf). The exchange terms cancel. -/
theorem difference_between_two_and_one_parameter_hybrids (bx bc xhf xdf cdf cmp one two : ℝ) (hbx : 0 < bx) (hbc : 0 < bc) (hxhf : 0 < xhf)
    (hxdf : 0 < xdf) (hcdf : 0 < cdf) (hcmp : 0 < cmp)
    (eone : one = bx * xhf + (1 - bx) * xdf + (1 - bx ^ 2) * cdf + bx ^ 2 * cmp)
    (etwo : two = bx * xhf + (1 - bx) * xdf + (1 - bc) * cdf + bc * cmp) :
    two - one = (bc - bx ^ 2) * (cmp - cdf) := by
  subst etwo eone
  ring

end OneParameterDoubleHybridSecondOrder
